import Mathlib

/-!
# Site–site, pairwise-additive and Valiron–Mayer counterpoise corrections for a trimer

Three monomers, numbered 1, 2, 3, keep their cluster geometry, and one electronic-structure method gives all energies. Ghost monomers supply basis functions but no nuclei or electrons.

The energies are real numbers: m1, m2, m3 for each monomer in its own basis; bij (b12, b21, …) for monomer i in the basis of pair ij, with j a ghost; f1, f2, f3 for each monomer in the trimer basis; d12, d13, d23 for each pair in its own basis; g12, g13, g23 for each pair in the trimer basis; etot for the trimer.

The hypotheses define three counterpoise-corrected interaction energies. Site–site, ssS, subtracts the trimer-basis monomer energies from etot. Pairwise-additive, paS, subtracts all six single-ghost effects bij − mi from the uncorrected etot − m1 − m2 − m3. Valiron–Mayer, vmS, sums the two-body terms, each in its pair's basis, and the three-body term in the trimer basis.
-/

open Real

namespace SiteSitePairwiseAdditiveAndValiron

/-- The site–site interaction energy of a trimer is the sum of the three two-body terms and the three-body term, all evaluated in the trimer basis. -/
theorem site_site_eq_many_body_terms_in_trimer_basis (f1 f2 f3 g12 g13 g23 etot ssS : ℝ) (essS : ssS = etot - f1 - f2 - f3) :
    ssS = g12 - f1 - f2 + (g13 - f1 - f3) + (g23 - f2 - f3) + (etot - g12 - g13 - g23 + f1 + f2 + f3) := by
  subst essS
  ring

/-- The pairwise-additive interaction energy equals the trimer energy, minus the six monomer energies in pair bases, plus N − 2 times the sum of the monomer energies in their own bases, with N = 3. -/
theorem pairwise_additive_energy_with_terms_collected (m1 m2 m3 b12 b21 b13 b31 b23 b32 etot paS : ℝ)
    (epaS : paS = etot - m1 - m2 - m3 - (b12 - m1 + (b13 - m1) + (b21 - m2) + (b23 - m2) + (b31 - m3) + (b32 - m3))) :
    paS = etot - (b12 + b13 + b21 + b23 + b31 + b32) + (3 - 2) * (m1 + m2 + m3) := by
  subst epaS
  ring

/-- The site–site minus the Valiron–Mayer interaction energy is the sum, over the three pairs, of the change of the two-body term on passing from the pair's basis to the trimer basis. -/
theorem site_site_minus_valiron_mayer_eq_change_of_two_body_terms (b12 b21 b13 b31 b23 b32 d12 d13 d23 f1 f2 f3 g12 g13 g23 etot ssS vmS : ℝ)
    (essS : ssS = etot - f1 - f2 - f3)
    (evmS : vmS = d12 - b12 - b21 + (d13 - b13 - b31) + (d23 - b23 - b32) + (etot - g12 - g13 - g23 + f1 + f2 + f3)) :
    ssS - vmS = g12 - f1 - f2 - (d12 - b12 - b21) + (g13 - f1 - f3 - (d13 - b13 - b31)) + (g23 - f2 - f3 - (d23 - b23 - b32)) := by
  subst evmS essS
  ring

/-- The pairwise-additive minus the site–site interaction energy is the sum, over the three monomers, of the nonadditive effect of two ghosts. For monomer i with partners j and k, this effect is fi − bij − bik + mi. -/
theorem pairwise_additive_minus_site_site_eq_nonadditive_ghost_effects (m1 m2 m3 b12 b21 b13 b31 b23 b32 f1 f2 f3 etot paS ssS : ℝ)
    (epaS : paS = etot - m1 - m2 - m3 - (b12 - m1 + (b13 - m1) + (b21 - m2) + (b23 - m2) + (b31 - m3) + (b32 - m3)))
    (essS : ssS = etot - f1 - f2 - f3) :
    paS - ssS = f1 - b12 - b13 + m1 + (f2 - b21 - b23 + m2) + (f3 - b31 - b32 + m3) := by
  subst essS epaS
  ring

/-- The derivative of the site–site minus the Valiron–Mayer interaction energy with respect to g12, the energy of pair 12 in the trimer basis, is 1 when all other energies are held fixed. -/
theorem deriv_site_site_minus_valiron_mayer_wrt_pair_energy_eq_one (b12 b21 b13 b31 b23 b32 d12 d13 d23 f1 f2 f3 g12 g13 g23 etot : ℝ) :
    deriv (fun g12 ↦ etot - f1 - f2 - f3 - (d12 - b12 - b21 + (d13 - b13 - b31) + (d23 - b23 - b32) + (etot - g12 - g13 - g23 + f1 + f2 + f3))) g12 = 1 := by
  have hder : HasDerivAt (fun g12 ↦ etot - f1 - f2 - f3 - (d12 - b12 - b21 + (d13 - b13 - b31) + (d23 - b23 - b32) + (etot - g12 - g13 - g23 + f1 + f2 + f3))) _ g12 :=
    ((((((((hasDerivAt_id' _).const_sub etot).sub_const g13).sub_const g23).add_const f1).add_const f2).add_const f3).const_add (d12 - b12 - b21 + (d13 - b13 - b31) + (d23 - b23 - b32))).const_sub (etot - f1 - f2 - f3)
  rw [hder.deriv]
  ring

/-- The derivative of the site–site minus the Valiron–Mayer interaction energy with respect to f1, the energy of monomer 1 in the trimer basis, is −2 when all other energies are held fixed. -/
theorem deriv_site_site_minus_valiron_mayer_wrt_monomer_energy_eq_neg_two (b12 b21 b13 b31 b23 b32 d12 d13 d23 f1 f2 f3 g12 g13 g23 etot : ℝ) :
    deriv (fun f1 ↦ etot - f1 - f2 - f3 - (d12 - b12 - b21 + (d13 - b13 - b31) + (d23 - b23 - b32) + (etot - g12 - g13 - g23 + f1 + f2 + f3))) f1 = -2 := by
  have hder : HasDerivAt (fun f1 ↦ etot - f1 - f2 - f3 - (d12 - b12 - b21 + (d13 - b13 - b31) + (d23 - b23 - b32) + (etot - g12 - g13 - g23 + f1 + f2 + f3))) _ f1 :=
    ((((hasDerivAt_id' _).const_sub etot).sub_const f2).sub_const f3).fun_sub (((((hasDerivAt_id' _).const_add (etot - g12 - g13 - g23)).add_const f2).add_const f3).const_add (d12 - b12 - b21 + (d13 - b13 - b31) + (d23 - b23 - b32)))
  rw [hder.deriv]
  ring

end SiteSitePairwiseAdditiveAndValiron
